import Mathlib

/-!
# A sinusoidal temperature mode and Cattaneo's law of heat conduction

Heat flows along x in a homogeneous solid without heat sources. The temperature excess θ and the heat flux density j depend on position x and time t. The premises are energy conservation, Cv·∂θ/∂t = −∂j/∂x, and Cattaneo's law, tau·∂j/∂t + j + Cv·al·∂θ/∂x = 0. Here Cv is the heat capacity per volume, tau the relaxation time of the flux and al the thermal diffusivity, so Cv·al is the conductivity.

The theorems insert a trial mode of unit amplitude, θ = exp(sg·t)·cos(qx), with wavenumber q and exponential rate sg, together with the flux j = −Cv·sg·exp(sg·t)·sin(qx)/q. The symbol j1 is the value of this flux at x and t. The quantities x, t, q, sg, Cv, tau and al are all taken to be positive.
-/

open Real

namespace ASinusoidalTemperatureModeAndCattaneo

/-- The trial temperature and flux satisfy energy conservation: Cv times the time derivative of the temperature equals minus the x derivative of the flux. -/
theorem trial_mode_conserves_energy (x t q sg Cv : ℝ) (hx : 0 < x) (ht : 0 < t) (hq : 0 < q) (hsg : 0 < sg) (hCv : 0 < Cv) :
    Cv * deriv (fun t ↦ exp (sg * t) * cos (q * x)) t = -deriv (fun x ↦ (-Cv) * sg * exp (sg * t) * sin (q * x) / q) x := by
  have hder1 : HasDerivAt (fun t ↦ exp (sg * t) * cos (q * x)) _ t :=
    ((hasDerivAt_id' _).const_mul sg).exp.mul_const (cos (q * x))
  have hder2 : HasDerivAt (fun x ↦ (-Cv) * sg * exp (sg * t) * sin (q * x) / q) _ x :=
    (((hasDerivAt_id' _).const_mul q).sin.const_mul ((-Cv) * sg * exp (sg * t))).div_const q
  rw [hder1.deriv, hder2.deriv]
  field_simp

/-- For the trial temperature and flux, the left side of Cattaneo's law, tau·∂j/∂t + j + Cv·al·∂θ/∂x, equals −(Cv/q)·exp(sg·t)·sin(qx) times the characteristic polynomial tau·sg² + sg + al·q². -/
theorem cattaneo_residual_of_trial_mode (x t q tau sg Cv al j1 : ℝ) (hx : 0 < x) (ht : 0 < t) (hq : 0 < q) (htau : 0 < tau)
    (hsg : 0 < sg) (hCv : 0 < Cv) (hal : 0 < al)
    (ej1 : j1 = (-Cv) * sg * exp (sg * t) * sin (q * x) / q) :
    tau * deriv (fun t ↦ (-Cv) * sg * exp (sg * t) * sin (q * x) / q) t + j1 + Cv * al * deriv (fun x ↦ exp (sg * t) * cos (q * x)) x = (-Cv) / q * exp (sg * t) * sin (q * x) * (tau * sg ^ 2 + sg + al * q ^ 2) := by
  subst ej1
  have hder1 : HasDerivAt (fun t ↦ (-Cv) * sg * exp (sg * t) * sin (q * x) / q) _ t :=
    ((((hasDerivAt_id' _).const_mul sg).exp.const_mul ((-Cv) * sg)).mul_const (sin (q * x))).div_const q
  have hder2 : HasDerivAt (fun x ↦ exp (sg * t) * cos (q * x)) _ x :=
    ((hasDerivAt_id' _).const_mul q).cos.const_mul (exp (sg * t))
  rw [hder1.deriv, hder2.deriv]
  field_simp
  ring

end ASinusoidalTemperatureModeAndCattaneo
